import Mathlib

/-!
# Logarithmic relaxation of a floating p-GaN gate potential

After a gate pulse, the floating p-GaN layer of a normally-off transistor discharges only through its Schottky gate contact. The layer is an equipotential with constant total capacitance per area g. At zero gate voltage, its excess potential U drives the current density j·exp((U−a)/v), where a is the initial excess potential, j the initial current density, and v the voltage scale of this leakage law. Charge conservation gives U = a − v·ln(1+jt/(gv)), with t the time since the pulse and time constant τ = gv/j.

With z = exp(−a/v), τₛ = τ/z and the scaled time x = t/τₛ, this reads U = −v·ln(z+x). If the leakage instead follows the junction form jz·(exp(U/v)−1), which vanishes in equilibrium, the potential is U_J = −v·ln(1−(1−z)·exp(−x)).
-/

open Real

namespace LogarithmicRelaxationOfAFloatingP

/-- For positive parameters and t > 0, the excess potential a − v·ln(1 + jt/(gv)) has the time derivative −v/(τ + t), where τ = gv/j. -/
theorem deriv_logarithmic_relaxation (a v j g t : ℝ) (ha : 0 < a) (hv : 0 < v) (hj : 0 < j) (hg : 0 < g) (ht : 0 < t) :
    deriv (fun t ↦ a - v * log (1 + j * t / (g * v))) t = (-v) / (g * v / j + t) := by
  have hder : HasDerivAt (fun t ↦ a - v * log (1 + j * t / (g * v))) _ t :=
    ((((((hasDerivAt_id' _).const_mul j).div_const (g * v)).const_add 1).log (by positivity)).const_mul v).const_sub a
  rw [hder.deriv]
  field_simp

/-- For positive x and z, the argument z + x of the logarithm in U, minus exp(x) times the argument 1 − (1 − z)·exp(−x) of the logarithm in U_J, equals 1 + x − exp(x). -/
theorem log_argument_sub_exp_mul_junction_argument (x z : ℝ) (hx : 0 < x) (hz : 0 < z) :
    z + x - exp x * (1 - (1 - z) * exp (-x)) = 1 + x - exp x := by
  simp only [Real.exp_add, Real.exp_sub, Real.exp_neg]
  field_simp
  ring

end LogarithmicRelaxationOfAFloatingP
